import Mathlib

/-!
# Nitrogen leak into a well-mixed room: balance equations for the leaked gas and for oxygen

A well-mixed room of volume V holds ideal gas at constant pressure and temperature. From time t = 0, pure nitrogen leaks in at constant volume flow G, and make-up air enters at constant volume flow Q, so the outflow is Q + G. With the rate constant k = (Q + G)/V, the volume fraction of leaked gas is x = G/(Q + G)·(1 − exp(−kt)); nitrogen that came in with air counts as air. For comparison, xQ = (G/Q)·(1 − exp(−Qt/V)) is the fraction obtained when the outflow is wrongly set to Q. The oxygen fraction of the make-up air, and of the room at t = 0, is yin, so the room's oxygen fraction is yin·(1 − x). G, Q, V, yin and t are positive, and derivatives are taken with respect to t.
-/

open Real

namespace NitrogenLeakIntoAWellMixed

/-- The leaked-gas fraction x satisfies V·dx/dt = G − (Q + G)·x: the leak supplies G, and the outflow removes (Q + G)·x. -/
theorem leaked_fraction_satisfies_balance (G Q V t k x : ℝ) (hG : 0 < G) (hQ : 0 < Q) (hV : 0 < V) (ht : 0 < t)
    (ek : k = (Q + G) / V) (ex : x = G / (Q + G) * (1 - exp ((-k) * t))) :
    V * deriv (fun t ↦ G / (Q + G) * (1 - exp ((-((Q + G) / V)) * t))) t = G - (Q + G) * x := by
  subst ex ek
  have hder : HasDerivAt (fun t ↦ G / (Q + G) * (1 - exp ((-((Q + G) / V)) * t))) _ t :=
    (((hasDerivAt_id' _).const_mul (-((Q + G) / V))).exp.const_sub 1).const_mul (G / (Q + G))
  rw [hder.deriv]
  field_simp
  ring

/-- The fraction xQ satisfies V·dxQ/dt = G − Q·xQ, the balance with the outflow set to Q instead of Q + G. -/
theorem wrong_outflow_fraction_satisfies_its_balance (G Q V t xQ : ℝ) (hG : 0 < G) (hQ : 0 < Q) (hV : 0 < V) (ht : 0 < t)
    (exQ : xQ = G / Q * (1 - exp ((-Q) * t / V))) :
    V * deriv (fun t ↦ G / Q * (1 - exp ((-Q) * t / V))) t = G - Q * xQ := by
  subst exQ
  have hder : HasDerivAt (fun t ↦ G / Q * (1 - exp ((-Q) * t / V))) _ t :=
    ((((hasDerivAt_id' _).const_mul (-Q)).div_const V).exp.const_sub 1).const_mul (G / Q)
  rw [hder.deriv]
  field_simp
  ring

/-- The difference D = xQ − x between the fractions for outflow Q and outflow Q + G obeys dD/dt = −(Q/V)·D + (G/V)·x. -/
theorem wrong_outflow_error_satisfies_rate_equation (G Q V t k x xQ : ℝ) (hG : 0 < G) (hQ : 0 < Q) (hV : 0 < V) (ht : 0 < t)
    (ek : k = (Q + G) / V) (ex : x = G / (Q + G) * (1 - exp ((-k) * t)))
    (exQ : xQ = G / Q * (1 - exp ((-Q) * t / V))) :
    deriv (fun t ↦ G / Q * (1 - exp ((-Q) * t / V)) - G / (Q + G) * (1 - exp ((-((Q + G) / V)) * t))) t = (-Q) / V * (xQ - x) + G / V * x := by
  subst exQ ex ek
  have hder : HasDerivAt (fun t ↦ G / Q * (1 - exp ((-Q) * t / V)) - G / (Q + G) * (1 - exp ((-((Q + G) / V)) * t))) _ t :=
    (((((hasDerivAt_id' _).const_mul (-Q)).div_const V).exp.const_sub 1).const_mul (G / Q)).fun_sub ((((hasDerivAt_id' _).const_mul (-((Q + G) / V))).exp.const_sub 1).const_mul (G / (Q + G)))
  rw [hder.deriv]
  field_simp
  ring

/-- The oxygen fraction y = yin·(1 − x) satisfies V·dy/dt = Q·yin − (Q + G)·y: the make-up air supplies Q·yin, and the outflow removes (Q + G)·y. -/
theorem oxygen_fraction_satisfies_balance (G Q V t yin k x : ℝ) (hG : 0 < G) (hQ : 0 < Q) (hV : 0 < V) (ht : 0 < t)
    (hyin : 0 < yin) (ek : k = (Q + G) / V) (ex : x = G / (Q + G) * (1 - exp ((-k) * t))) :
    V * deriv (fun t ↦ yin * (1 - G / (Q + G) * (1 - exp ((-((Q + G) / V)) * t)))) t = Q * yin - (Q + G) * yin * (1 - x) := by
  subst ex ek
  have hder : HasDerivAt (fun t ↦ yin * (1 - G / (Q + G) * (1 - exp ((-((Q + G) / V)) * t)))) _ t :=
    (((((hasDerivAt_id' _).const_mul (-((Q + G) / V))).exp.const_sub 1).const_mul (G / (Q + G))).const_sub 1).const_mul yin
  rw [hder.deriv]
  field_simp
  ring

end NitrogenLeakIntoAWellMixed
